import Mathlib

/-!
# Drude weight of doped graphene: first-order error of the backflow ratio and the lattice sum-rule bound

Electron-doped graphene is treated as an isotropic Fermi liquid, in units with ħ = 1. nn is the conduction-electron density, mm the quasiparticle mass, and EE = D/e² the Drude weight D expressed as an energy. The ratio of quasiparticle current to velocity is R = 1 + F₁ˢ/2 = EE·mm/(π·nn), with F₁ˢ the Landau parameter. zn, zm and zD are the relative errors of nn, mm and EE, all scaled by lam.

On a honeycomb lattice with bond length a, nearest-neighbour hopping energy gm and an interaction depending on site occupations, the f-sum rule for a threefold-symmetric ground state gives EE ≤ (πa²/2)·⟨−T⟩/Ω, where ⟨−T⟩/Ω is minus the hopping energy per area. Per cell of area 3√3·a²/2, ⟨−T⟩ is at most 2·gm·√3, counting both spins. These physical relations are premises of the calculations below.
-/

open Real

namespace DrudeWeightOfDopedGrapheneFirst

/-- When EE, mm and nn carry the relative errors lam·zD, lam·zm and lam·zn, the derivative of R = EE·mm/(π·nn) with respect to lam at lam = 0 is R·(zD + zm − zn). -/
theorem backflow_ratio_first_order_error (nn mm EE zn zm zD : ℝ) (hnn : 0 < nn) (hmm : 0 < mm) (hEE : 0 < EE)
    (hne : π * nn * (1 + 0 * zn) ≠ 0) :
    deriv (fun lam ↦ EE * (1 + lam * zD) * mm * (1 + lam * zm) / (π * nn * (1 + lam * zn))) 0 = EE * mm / (π * nn) * (zD + zm - zn) := by
  have hder : HasDerivAt (fun lam ↦ EE * (1 + lam * zD) * mm * (1 + lam * zm) / (π * nn * (1 + lam * zn))) _ 0 :=
    ((((((hasDerivAt_id' _).mul_const zD).const_add 1).const_mul EE).mul_const mm).fun_mul (((hasDerivAt_id' _).mul_const zm).const_add 1)).fun_div ((((hasDerivAt_id' _).mul_const zn).const_add 1).const_mul (π * nn)) (by positivity)
  rw [hder.deriv]
  field_simp
  ring

/-- The sum-rule prefactor πa²/2, multiplied by the hopping-energy bound per cell 2·gm·√3 and divided by the cell area 3√3·a²/2, equals 2π·gm/3, whatever the bond length a. -/
theorem honeycomb_sum_rule_bound_eq_two_pi_thirds_hopping (a gm : ℝ) (ha : 0 < a) (hgm : 0 < gm) :
    π * a ^ 2 / 2 * 2 * gm * √3 / (3 * √3 * a ^ 2 / 2) = 2 * π * gm / 3 := by
  field_simp

end DrudeWeightOfDopedGrapheneFirst
